import Mathlib

/-!
# Electron loss at the absorbing contacts of a diode

Electrons in a model n⁺nn⁺ silicon diode start with Maxwellian velocities and a density that follows the doping. No force acts, the contacts absorb electrons and inject none, and each scattering draws a fresh Maxwellian velocity at a constant total rate. Excursions are taken to be shorter than the n⁺ layers. To count losses, paths are continued past the contacts.

x is the scattering rate times the elapsed time, so a path has no scattering with probability exp(−x) and exactly one with probability x·exp(−x). r is the probability that a path with exactly one scattering has touched a contact, divided by the same probability for a path with none, the free-flight loss. For paths with two or more scatterings, the loss lies between zero and the free-flight loss. These two extremes give a lower and an upper bound on the total lost fraction, both expressed here in units of the free-flight loss.
-/

open Real

namespace ElectronLossAtTheAbsorbingContacts

/-- If paths with two or more scatterings are assigned the full free-flight loss, the total loss relative to free flight is 1 − (1 − r)·x·exp(−x). -/
theorem upper_loss_bound_eq (x r : ℝ) (hx : 0 < x) (hr : 0 < r) :
    exp (-x) + r * x * exp (-x) + (1 - exp (-x) - x * exp (-x)) = 1 - (1 - r) * x * exp (-x) := by
  ring

/-- The lower bound on the relative loss, which counts only paths with at most one scattering, has the derivative −(1 − r) with respect to x at x = 0. -/
theorem lower_loss_bound_deriv_at_zero (r : ℝ) (hr : 0 < r) :
    deriv (fun x ↦ exp (-x) * (1 + r * x)) 0 = -(1 - r) := by
  have hder : HasDerivAt (fun x ↦ exp (-x) * (1 + r * x)) _ 0 :=
    (hasDerivAt_id' _).fun_neg.exp.fun_mul (((hasDerivAt_id' _).const_mul r).const_add 1)
  rw [hder.deriv]
  simp
  ring

end ElectronLossAtTheAbsorbingContacts
